import Mathlib

/-!
# Adiabatic compressibilities in the Prigogine-Defay ratio

The Prigogine-Defay ratio of a glass transition is Π = ΔC_p Δκ_T / (T V (Δα)²), with molar heat capacity C_p, molar volume V, volume expansivity α and isothermal compressibility κ_T. Δ means liquid minus glass at the same temperature T and pressure p. If the adiabatic compressibilities of both states are used in place of the isothermal ones, the ratio falls by x(1 + y)²/(1 + x) − xy². The first term comes from the liquid, the second from the glass. Here x = ΔC_p/C_g and y = α_g/Δα, where C_g and α_g are the heat capacity and expansivity of the glass. Both x and y are taken to be positive.
-/

open Real

namespace AdiabaticCompressibilitiesInThePrigogineDefay

/-- The liquid term minus the glass term, which is the reduction of the Prigogine-Defay ratio, equals 1 − (1 − xy)²/(1 + x). -/
theorem liquid_term_sub_glass_term_eq (x y : ℝ) (hx : 0 < x) (hy : 0 < y) :
    x * (1 + y) ^ 2 / (1 + x) - x * y ^ 2 = 1 - (1 - x * y) ^ 2 / (1 + x) := by
  field_simp
  ring

/-- The estimate x(1 + 2y), which is first order in x, differs from the full reduction of the ratio by x²(1 + y)²/(1 + x). -/
theorem first_order_estimate_sub_reduction_eq (x y : ℝ) (hx : 0 < x) (hy : 0 < y) :
    x * (1 + 2 * y) - (1 - (1 - x * y) ^ 2 / (1 + x)) = x ^ 2 * (1 + y) ^ 2 / (1 + x) := by
  field_simp
  ring

end AdiabaticCompressibilitiesInThePrigogineDefay
